import Mathlib

/-!
# Spin memory loss at a spin-flipping Cu/Pt interface

Precessing Co pumps spin current through a spin-conserving Cu spacer and a spin-flipping interface into Pt. Transport is linear, quasi-static spin diffusion, with the interface treated as a layer.

A layer has thickness d, resistivity rho and spin diffusion length lam; z is distance from its left face. vz and jz are spin accumulation (a voltage) and spin current density at z; vR and jR are their right-face values.

The interface has resistance-area product rr, spin-flip parameter dl (thickness over spin diffusion length) and spin resistance ri = rr/dl. Z is the Pt load (accumulation over current), Zin the loaded interface's input resistance, and TZ the transmitted fraction of net spin current entering the interface. rs is the Co/Cu mixing resistance plus spacer resistance. The share of pumped current reaching Pt is the mixing resistance divided by Den. The formulas for TZ and Zin are assumed.
-/

open Real

namespace SpinMemoryLossAtASpin

/-- For the hyperbolic profiles of spin accumulation and spin current in a layer, the derivative of the accumulation with respect to z equals −rho·jz. -/
theorem layer_profiles_satisfy_spin_ohm_law (z d lam rho vR jR jz : ℝ) (hz : 0 < z) (hd : 0 < d) (hlam : 0 < lam) (hrho : 0 < rho)
    (hvR : 0 < vR) (hjR : 0 < jR)
    (ejz : jz = jR * cosh ((d - z) / lam) + vR / (rho * lam) * sinh ((d - z) / lam)) :
    deriv (fun z ↦ vR * cosh ((d - z) / lam) + rho * lam * jR * sinh ((d - z) / lam)) z = (-rho) * jz := by
  subst ejz
  have hder : HasDerivAt (fun z ↦ vR * cosh ((d - z) / lam) + rho * lam * jR * sinh ((d - z) / lam)) _ z :=
    ((((hasDerivAt_id' _).const_sub d).div_const lam).cosh.const_mul vR).fun_add ((((hasDerivAt_id' _).const_sub d).div_const lam).sinh.const_mul (rho * lam * jR))
  rw [hder.deriv]
  field_simp
  ring

/-- For the same profiles, the derivative of the spin current with respect to z equals −vz/(rho·lam²). -/
theorem layer_profiles_satisfy_spin_relaxation_balance (z d lam rho vR jR vz : ℝ) (hz : 0 < z) (hd : 0 < d) (hlam : 0 < lam) (hrho : 0 < rho)
    (hvR : 0 < vR) (hjR : 0 < jR)
    (evz : vz = vR * cosh ((d - z) / lam) + rho * lam * jR * sinh ((d - z) / lam)) :
    deriv (fun z ↦ jR * cosh ((d - z) / lam) + vR / (rho * lam) * sinh ((d - z) / lam)) z = (-vz) / (rho * lam ^ 2) := by
  subst evz
  have hder : HasDerivAt (fun z ↦ jR * cosh ((d - z) / lam) + vR / (rho * lam) * sinh ((d - z) / lam)) _ z :=
    ((((hasDerivAt_id' _).const_sub d).div_const lam).cosh.const_mul jR).fun_add ((((hasDerivAt_id' _).const_sub d).div_const lam).sinh.const_mul (vR / (rho * lam)))
  rw [hder.deriv]
  field_simp
  ring

/-- At the right face z = d, the spin accumulation profile takes the value vR. -/
theorem accumulation_profile_at_right_face (d lam rho vR jR : ℝ) (hd : 0 < d) (hlam : 0 < lam) (hrho : 0 < rho) (hvR : 0 < vR)
    (hjR : 0 < jR) :
    vR * cosh ((d - d) / lam) + rho * lam * jR * sinh ((d - d) / lam) = vR := by
  norm_num

/-- At the right face z = d, the spin current profile takes the value jR. -/
theorem current_profile_at_right_face (d lam rho vR jR : ℝ) (hd : 0 < d) (hlam : 0 < lam) (hrho : 0 < rho) (hvR : 0 < vR)
    (hjR : 0 < jR) :
    jR * cosh ((d - d) / lam) + vR / (rho * lam) * sinh ((d - d) / lam) = jR := by
  norm_num

/-- Written with the interface's resistance-area product rr, the reciprocal of the transmitted fraction TZ = ri/(ri·cosh dl + Z·sinh dl) is cosh dl + (Z/rr)·dl·sinh dl. -/
theorem inverse_transmission_in_terms_of_interface_resistance (dl rr Z ri TZ : ℝ) (hdl : 0 < dl) (hrr : 0 < rr) (hZ : 0 < Z) (eri : ri = rr / dl)
    (eTZ : TZ = ri / (ri * cosh dl + Z * sinh dl)) :
    1 / TZ = cosh dl + Z * dl * sinh dl / rr := by
  subst eTZ eri
  field_simp

/-- The reciprocal of the transmitted fraction equals exp(dl) plus the load-mismatch term (Z/ri − 1)·sinh dl. -/
theorem inverse_transmission_eq_exp_plus_load_mismatch (dl rr Z ri TZ : ℝ) (hdl : 0 < dl) (hrr : 0 < rr) (hZ : 0 < Z) (eri : ri = rr / dl)
    (eTZ : TZ = ri / (ri * cosh dl + Z * sinh dl)) :
    1 / TZ = exp dl + (Z / ri - 1) * sinh dl := by
  subst eTZ eri
  simp only [Real.sinh_eq, Real.cosh_eq, Real.tanh_eq_sinh_div_cosh]
  field_simp
  ring

/-- The total resistance rs + Zin divided by the transmitted fraction TZ equals Den = (rs + Z)·cosh dl + rr·(sinh dl)/dl + (rs·Z/rr)·dl·sinh dl. -/
theorem total_resistance_over_transmission_closed_form (dl rr Z rs Den ri TZ Zin : ℝ) (hdl : 0 < dl) (hrr : 0 < rr) (hZ : 0 < Z) (hrs : 0 < rs)
    (eDen : Den = (rs + Z) * cosh dl + rr * sinh dl / dl + rs * Z * dl * sinh dl / rr)
    (eri : ri = rr / dl) (eTZ : TZ = ri / (ri * cosh dl + Z * sinh dl))
    (eZin : Zin = ri * (Z * cosh dl + ri * sinh dl) / (ri * cosh dl + Z * sinh dl)) :
    (rs + Zin) / TZ = Den := by
  subst eZin eTZ eri eDen
  field_simp
  ring

end SpinMemoryLossAtASpin
